import Mathlib

/-!
# Ion concentrations in the channel and membrane film of a reverse-osmosis stage

A steady reverse-osmosis channel loses water through a membrane that rejects all ions; these cross the adjacent film by Nernst–Planck transport. A salt has a cations (charge number zp) and b anions (charge number −zm) per formula unit, with diffusion coefficients Dp, Dm; Dsym = (a+b)/(a/Dp + b/Dm). Jv is the water volume flux, y the fraction of feed withdrawn. Across the film, xi runs from the bulk towards the membrane; cplus, cminus are the ion concentrations, Bp, Bm their bulk values (in Bp/(1−y), Bp is the feed value). pot is the electric potential in units of RT/F, here the example profile A1·xi²/10 + sin xi with constant A1. Along the channel, x is position and wd membrane area per length; Jx = Jv·exp(−x) is an example of falling flux, with inlet value Jv, and Qe the constant term of the channel's volume flow.
-/

open Real

namespace IonConcentrationsInTheChannelAnd

/-- The bulk concentration C = Bp/(1 − y) satisfies (1 − y)·dC/dy = C, the ion balance at full rejection written in terms of the local recovery y. -/
theorem bulk_concentration_satisfies_ion_balance (Bp y : ℝ) (hBp : 0 < Bp) (hy : 0 < y) (hne : 1 - y ≠ 0) :
    (1 - y) * deriv (fun y ↦ Bp / (1 - y)) y = Bp / (1 - y) := by
  have hder : HasDerivAt (fun y ↦ Bp / (1 - y)) _ y :=
    (hasDerivAt_const _ Bp).fun_div ((hasDerivAt_id' _).const_sub 1) hne
  rw [hder.deriv]
  field_simp
  ring

/-- For the example potential, the cation profile cplus = Bp·exp(Jv·xi/Dp − zp·pot) has zero Nernst–Planck flux: diffusion and migration together balance the convective flux Jv·cplus. -/
theorem cation_flux_vanishes_for_example_potential (zp Jv Dp xi Bp A1 pot cplus : ℝ) (hzp : 0 < zp) (hJv : 0 < Jv) (hDp : 0 < Dp)
    (hxi : 0 < xi) (hBp : 0 < Bp) (hA1 : 0 < A1) (epot : pot = A1 * xi ^ 2 / 10 + sin xi)
    (ecplus : cplus = Bp * exp (Jv * xi / Dp - zp * pot)) :
    Dp * (deriv (fun xi ↦ Bp * exp (Jv * xi / Dp - zp * (A1 * xi ^ 2 / 10 + sin xi))) xi + zp * cplus * deriv (fun xi ↦ A1 * xi ^ 2 / 10 + sin xi) xi) = Jv * cplus := by
  subst ecplus epot
  have hder1 : HasDerivAt (fun xi ↦ Bp * exp (Jv * xi / Dp - zp * (A1 * xi ^ 2 / 10 + sin xi))) _ xi :=
    ((((hasDerivAt_id' _).const_mul Jv).div_const Dp).fun_sub ((((((hasDerivAt_id' _).fun_pow 2).const_mul A1).div_const 10).fun_add (hasDerivAt_id' _).sin).const_mul zp)).exp.const_mul Bp
  have hder2 : HasDerivAt (fun xi ↦ A1 * xi ^ 2 / 10 + sin xi) _ xi :=
    ((((hasDerivAt_id' _).fun_pow 2).const_mul A1).div_const 10).fun_add (hasDerivAt_id' _).sin
  rw [hder1.deriv, hder2.deriv]
  field_simp
  ring

/-- For the example potential and zm = a·zp/b, the anion profile cminus = Bm·exp(Jv·xi/Dm + zm·pot) has zero Nernst–Planck flux: diffusion and migration together balance the convective flux Jv·cminus. -/
theorem anion_flux_vanishes_for_example_potential (a b zp Jv Dm xi Bm A1 pot zm cminus : ℝ) (ha : 0 < a) (hb : 0 < b) (hzp : 0 < zp)
    (hJv : 0 < Jv) (hDm : 0 < Dm) (hxi : 0 < xi) (hBm : 0 < Bm) (hA1 : 0 < A1)
    (epot : pot = A1 * xi ^ 2 / 10 + sin xi) (ezm : zm = a * zp / b)
    (ecminus : cminus = Bm * exp (Jv * xi / Dm + zm * pot)) :
    Dm * (deriv (fun xi ↦ Bm * exp (Jv * xi / Dm + a * zp / b * (A1 * xi ^ 2 / 10 + sin xi))) xi - zm * cminus * deriv (fun xi ↦ A1 * xi ^ 2 / 10 + sin xi) xi) = Jv * cminus := by
  subst ecminus ezm epot
  have hder1 : HasDerivAt (fun xi ↦ Bm * exp (Jv * xi / Dm + a * zp / b * (A1 * xi ^ 2 / 10 + sin xi))) _ xi :=
    ((((hasDerivAt_id' _).const_mul Jv).div_const Dm).fun_add ((((((hasDerivAt_id' _).fun_pow 2).const_mul A1).div_const 10).fun_add (hasDerivAt_id' _).sin).const_mul (a * zp / b))).exp.const_mul Bm
  have hder2 : HasDerivAt (fun xi ↦ A1 * xi ^ 2 / 10 + sin xi) _ xi :=
    ((((hasDerivAt_id' _).fun_pow 2).const_mul A1).div_const 10).fun_add (hasDerivAt_id' _).sin
  rw [hder1.deriv, hder2.deriv]
  field_simp
  ring

/-- For these two profiles in the example potential, with a neutral formula unit, the derivative of a·ln(cplus) + b·ln(cminus) with respect to xi is the constant (a + b)·Jv/Dsym, which contains no term from the potential. -/
theorem log_ion_product_gradient_for_example_potential (a b zp Jv Dp Dm xi Bp Bm A1 Dsym : ℝ) (ha : 0 < a) (hb : 0 < b) (hzp : 0 < zp)
    (hJv : 0 < Jv) (hDp : 0 < Dp) (hDm : 0 < Dm) (hxi : 0 < xi) (hBp : 0 < Bp) (hBm : 0 < Bm)
    (hA1 : 0 < A1) (eDsym : Dsym = (a + b) / (a / Dp + b / Dm)) :
    deriv (fun xi ↦ a * log (Bp * exp (Jv * xi / Dp - zp * (A1 * xi ^ 2 / 10 + sin xi))) + b * log (Bm * exp (Jv * xi / Dm + a * zp / b * (A1 * xi ^ 2 / 10 + sin xi)))) xi = (a + b) * Jv / Dsym := by
  subst eDsym
  have hder : HasDerivAt (fun xi ↦ a * log (Bp * exp (Jv * xi / Dp - zp * (A1 * xi ^ 2 / 10 + sin xi))) + b * log (Bm * exp (Jv * xi / Dm + a * zp / b * (A1 * xi ^ 2 / 10 + sin xi)))) _ xi :=
    (((((((hasDerivAt_id' _).const_mul Jv).div_const Dp).fun_sub ((((((hasDerivAt_id' _).fun_pow 2).const_mul A1).div_const 10).fun_add (hasDerivAt_id' _).sin).const_mul zp)).exp.const_mul Bp).log (by positivity)).const_mul a).fun_add (((((((hasDerivAt_id' _).const_mul Jv).div_const Dm).fun_add ((((((hasDerivAt_id' _).fun_pow 2).const_mul A1).div_const 10).fun_add (hasDerivAt_id' _).sin).const_mul (a * zp / b))).exp.const_mul Bm).log (by positivity)).const_mul b)
  rw [hder.deriv]
  field_simp
  ring

/-- For the falling water flux Jx = Jv·exp(−x), the channel flow Q = Qe + wd·Jv·exp(−x) satisfies the water balance dQ/dx = −wd·Jx. -/
theorem water_balance_for_exponentially_falling_flux (Jv wd Qe x Jx : ℝ) (hJv : 0 < Jv) (hwd : 0 < wd) (hQe : 0 < Qe) (hx : 0 < x)
    (eJx : Jx = Jv * exp (-x)) :
    deriv (fun x ↦ Qe + wd * Jv * exp (-x)) x = (-wd) * Jx := by
  subst eJx
  have hder : HasDerivAt (fun x ↦ Qe + wd * Jv * exp (-x)) _ x :=
    ((hasDerivAt_id' _).fun_neg.exp.const_mul (wd * Jv)).const_add Qe
  rw [hder.deriv]
  ring

end IonConcentrationsInTheChannelAnd
